import Mathlib

/-!
# Ion capture of a polar molecule: centrifugal barrier and dipole alignment

An ion of charge magnitude q approaches a molecule with polarisability volume α and dipole moment D (classical motion, Gaussian units). Their separation is r, the collision energy E, the impact parameter b. With the dipole locked along the ion–molecule axis, the effective potential is Zc/r² − Ac/r⁴, where Ac = αq²/2 and Zc = Eb² − qD.

Otherwise the molecule is a linear rotor with moment of inertia I, tilted by θ from its lowest-energy orientation. Dl = qD/r² is the orienting energy, Wr the rotor's kinetic energy plus its orientation energy −Dl·cos θ, and W0 its energy at infinite separation. The rotor is assumed to sample its energy shell uniformly, with dWr/dDl = −⟨cos θ⟩; Wr stays at W0 until Dl reaches W0. For |Wr| < Dl, ⟨cos θ⟩ = (1 − Wr/Dl)/2, and the number of rotor states below Wr is (2I/ħ²)(Wr + Dl)²/(4Dl).
-/

open Real

namespace IonCaptureOfAPolarMolecule

/-- For positive Ac and Zc, the terms Zc/r² and Ac/r⁴ have equal derivatives with respect to r at r = √(2Ac/Zc). Their difference, the locked-dipole effective potential, is thus stationary there. -/
theorem locked_dipole_potential_terms_have_equal_slopes (Ac Zc : ℝ) (hAc : 0 < Ac) (hZc : 0 < Zc) :
    deriv (fun r ↦ Zc / r ^ 2) (√(2 * Ac / Zc)) = deriv (fun r ↦ Ac / r ^ 4) (√(2 * Ac / Zc)) := by
  have hder1 : HasDerivAt (fun r ↦ Zc / r ^ 2) _ (√(2 * Ac / Zc)) :=
    (hasDerivAt_const _ Zc).fun_div ((hasDerivAt_id' _).fun_pow 2) (by positivity)
  have hder2 : HasDerivAt (fun r ↦ Ac / r ^ 4) _ (√(2 * Ac / Zc)) :=
    (hasDerivAt_const _ Ac).fun_div ((hasDerivAt_id' _).fun_pow 4) (by positivity)
  rw [hder1.deriv, hder2.deriv]
  grind

/-- For positive W0 and Dl, the function f(Dl) = 2√(W0·Dl) − Dl satisfies df/dDl = (f/Dl − 1)/2. This function is the rotor's energy only for Dl ≥ W0. -/
theorem sqrt_expression_solves_mean_orientation_equation (W0 Dl : ℝ) (hW0 : 0 < W0) (hDl : 0 < Dl) :
    deriv (fun Dl ↦ 2 * √(W0 * Dl) - Dl) Dl = ((2 * √(W0 * Dl) - Dl) / Dl - 1) / 2 := by
  have hder : HasDerivAt (fun Dl ↦ 2 * √(W0 * Dl) - Dl) _ Dl :=
    ((((hasDerivAt_id' _).const_mul W0).sqrt (by positivity)).const_mul 2).fun_sub (hasDerivAt_id' _)
  rw [hder.deriv]
  grind

/-- For positive Wr and Dl, the derivative of (Wr + Dl)²/(4Dl) with respect to Dl, divided by its derivative with respect to Wr (assumed nonzero), equals (1 − Wr/Dl)/2. When Wr < Dl, the differentiated expression is the rotor's state count divided by 2I/ħ², and the ratio is ⟨cos θ⟩. -/
theorem state_count_derivative_ratio_eq_mean_cosine_expression (Wr Dl : ℝ) (hWr : 0 < Wr) (hDl : 0 < Dl)
    (hne : deriv (fun Wr ↦ (Wr + Dl) ^ 2 / (4 * Dl)) Wr ≠ 0) :
    deriv (fun Dl ↦ (Wr + Dl) ^ 2 / (4 * Dl)) Dl / deriv (fun Wr ↦ (Wr + Dl) ^ 2 / (4 * Dl)) Wr = (1 - Wr / Dl) / 2 := by
  have hder1 : HasDerivAt (fun Dl ↦ (Wr + Dl) ^ 2 / (4 * Dl)) _ Dl :=
    (((hasDerivAt_id' _).const_add Wr).fun_pow 2).fun_div ((hasDerivAt_id' _).const_mul 4) (by positivity)
  have hder2 : HasDerivAt (fun Wr ↦ (Wr + Dl) ^ 2 / (4 * Dl)) _ Wr :=
    (((hasDerivAt_id' _).add_const Dl).fun_pow 2).div_const (4 * Dl)
  rw [hder1.deriv, hder2.deriv]
  field_simp
  ring

end IonCaptureOfAPolarMolecule
